import Mathlib

/-!
# Capture of diffusing iron by a gallium acceptor in illuminated silicon

Iron in silicon diffuses, with coefficient D, toward fixed gallium acceptors of charge −q, each an isolated steady sink. Under light, iron switches rapidly between Fe⁺ and Fe⁰, a uniform fraction f being positive; the Coulomb force is unscreened. With c the unpaired iron density, N its distant value and V the mean potential energy, the inward current is J = 4πr²D[dc/dr + (c/kT)dV/dr]. The capture radius is J/(4πDN).

Throughout, r is the distance from the acceptor, and derivatives are with respect to r. In the first theorem no force acts, 1 − b/r is c/N, and b is a positive length. In the others, b = f·q²/(4πεkT), with ε the permittivity and kT the thermal energy; −b/r is V/kT; s is the contact distance at which a pair forms; and prof is c/N = [1 − exp(b/r − b/s)]/[1 − exp(−b/s)].
-/

open Real

namespace CaptureOfDiffusingIronByA

/-- For the force-free profile c/N = 1 − b/r, the scaled inward current J/(4πDN) = r² d(c/N)/dr equals b at every r > 0. -/
theorem force_free_profile_carries_constant_current (r b : ℝ) (hr : 0 < r) (hb : 0 < b) :
    r ^ 2 * deriv (fun r ↦ 1 - b / r) r = b := by
  have hder : HasDerivAt (fun r ↦ 1 - b / r) _ r :=
    ((hasDerivAt_const _ b).fun_div (hasDerivAt_id' _) (by positivity)).const_sub 1
  rw [hder.deriv]
  field_simp
  ring

/-- For the profile c/N = [1 − exp(b/r − b/s)]/[1 − exp(−b/s)] in the potential V/kT = −b/r, the scaled inward current J/(4πDN) from diffusion and drift together equals b/[1 − exp(−b/s)] at every r > 0. -/
theorem drift_diffusion_profile_carries_constant_current (r b s prof : ℝ) (hr : 0 < r) (hb : 0 < b) (hs : 0 < s) (hne : 1 - exp ((-b) / s) ≠ 0)
    (eprof : prof = (1 - exp (b / r - b / s)) / (1 - exp ((-b) / s))) :
    r ^ 2 * (deriv (fun r ↦ (1 - exp (b / r - b / s)) / (1 - exp ((-b) / s))) r + prof * deriv (fun r ↦ (-b) / r) r) = b / (1 - exp ((-b) / s)) := by
  subst eprof
  have hder1 : HasDerivAt (fun r ↦ (1 - exp (b / r - b / s)) / (1 - exp ((-b) / s))) _ r :=
    ((((hasDerivAt_const _ b).fun_div (hasDerivAt_id' _) (by positivity)).sub_const (b / s)).exp.const_sub 1).div_const (1 - exp ((-b) / s))
  have hder2 : HasDerivAt (fun r ↦ (-b) / r) _ r :=
    (hasDerivAt_const _ (-b)).fun_div (hasDerivAt_id' _) (by positivity)
  rw [hder1.deriv, hder2.deriv]
  field_simp
  ring

/-- The profile c/N = [1 − exp(b/r − b/s)]/[1 − exp(−b/s)] is zero at the contact distance r = s. -/
theorem drift_diffusion_profile_vanishes_at_contact (b s : ℝ) (hb : 0 < b) (hs : 0 < s) (hne : 1 - exp ((-b) / s) ≠ 0) :
    (1 - exp (b / s - b / s)) / (1 - exp ((-b) / s)) = 0 := by
  norm_num

end CaptureOfDiffusingIronByA
